import Mathlib

/-!
# Nuclear attraction and chemical hardness in a two-electron model of ammonia

In the first theorem, a nucleus of charge Z at (a, 0, 0) attracts an electron at (x, y, q), in atomic units.

The other two concern a model of ammonia with two independent active electrons. Here q is the height of nitrogen above the hydrogen plane, with no other distortion. An empty a₁′ orbital lies Ds above the lone pair, whose energy is zero, and their coupling is Ls·q. The two lowest levels are taken as levA = (Ds − etaS)/2 and levB = (Ds + etaS)/2, with gap etaS = √(Ds² + 4·Ls²·q²). Each total energy is the sum of the occupied levels plus Ks·q²/2, with force constant Ks. The occupied levels sum to levA for the cation (total energy Ecat), 2·levA for the neutral molecule (Eneu), and 2·levA + levB for the anion (Eani). Z, a, x, y, q, Ds, Ls and Ks are positive.
-/

open Real

namespace NuclearAttractionAndChemicalHardnessIn

/-- The derivative of the electron's potential energy −Z/r with respect to the nuclear coordinate a is −Z·(x − a)/r³, where r = √((x − a)² + y² + q²) is the electron–nucleus distance. -/
theorem nuclear_attraction_derivative_wrt_nuclear_position (q x y a Z : ℝ) (hq : 0 < q) (hx : 0 < x) (hy : 0 < y) (ha : 0 < a) (hZ : 0 < Z)
    (hne : √((x - a) ^ 2 + y ^ 2 + q ^ 2) ≠ 0)
    (hne1 : (√((x - a) ^ 2 + y ^ 2 + q ^ 2)) ^ 3 ≠ 0) :
    deriv (fun a ↦ (-Z) / √((x - a) ^ 2 + y ^ 2 + q ^ 2)) a = (-Z) * (x - a) / (√((x - a) ^ 2 + y ^ 2 + q ^ 2)) ^ 3 := by
  have hder : HasDerivAt (fun a ↦ (-Z) / √((x - a) ^ 2 + y ^ 2 + q ^ 2)) _ a :=
    (hasDerivAt_const _ (-Z)).fun_div ((((((hasDerivAt_id' _).const_sub x).fun_pow 2).add_const (y ^ 2)).add_const (q ^ 2)).sqrt (by positivity)) hne
  rw [hder.deriv]
  ring

/-- In the model, the hardness Eani + Ecat − 2·Eneu equals the gap etaS = √(Ds² + 4·Ls²·q²) between the two lowest levels. -/
theorem hardness_equals_level_gap (q Ds Ls Ks etaS levA levB Eani Ecat Eneu : ℝ) (hq : 0 < q) (hDs : 0 < Ds) (hLs : 0 < Ls)
    (hKs : 0 < Ks) (eetaS : etaS = √(Ds ^ 2 + 4 * Ls ^ 2 * q ^ 2))
    (elevA : levA = (Ds - etaS) / 2) (elevB : levB = (Ds + etaS) / 2)
    (eEani : Eani = 2 * levA + levB + Ks * q ^ 2 / 2) (eEcat : Ecat = levA + Ks * q ^ 2 / 2)
    (eEneu : Eneu = 2 * levA + Ks * q ^ 2 / 2) :
    Eani + Ecat - 2 * Eneu = etaS := by
  subst eEneu eEcat eEani elevB elevA eetaS
  ring

/-- Along the umbrella coordinate q, the model energy of the neutral molecule is Ds − etaS + Ks·q²/2. -/
theorem neutral_energy_along_umbrella_coordinate (q Ds Ls Ks etaS levA Eneu : ℝ) (hq : 0 < q) (hDs : 0 < Ds) (hLs : 0 < Ls) (hKs : 0 < Ks)
    (eetaS : etaS = √(Ds ^ 2 + 4 * Ls ^ 2 * q ^ 2)) (elevA : levA = (Ds - etaS) / 2)
    (eEneu : Eneu = 2 * levA + Ks * q ^ 2 / 2) :
    Eneu = Ds - etaS + Ks * q ^ 2 / 2 := by
  subst eEneu elevA eetaS
  ring

end NuclearAttractionAndChemicalHardnessIn
